import Mathlib

/-!
# Elastic energy and surface chemical potential in a strained cubic crystal

A linear elastic cubic crystal, such as a Si–Ge alloy, is either under hydrostatic pressure p or a (001) film with equal biaxial in-plane strain ep and a traction-free top surface. Strain is positive in tension, pressure in compression.

c11 and c12 are the elastic constants C₁₁ and C₁₂, Bs is the bulk modulus, and Ys is the biaxial modulus, the in-plane stress divided by ep. The strain along the film normal is zf = −2·c12·ep/c11. Under pressure each normal strain is −p/(3·Bs).

Om is the mean volume per lattice site at zero stress. muh is the chemical potential of an atom added to the surface under pressure, minus its zero-stress value. It is taken as the strain energy per site plus the work p·Om·(1 − p/Bs) of pushing the surface outward.
-/

open Real

namespace ElasticEnergyAndSurfaceChemicalPotential

/-- The biaxial modulus of the (001) film equals three times the bulk modulus times 1 − C₁₂/C₁₁. -/
theorem biaxial_modulus_eq_bulk_modulus_form (c11 c12 Bs Ys : ℝ) (hc11 : 0 < c11) (hc12 : 0 < c12) (eBs : Bs = (c11 + 2 * c12) / 3)
    (eYs : Ys = c11 + c12 - 2 * c12 ^ 2 / c11) :
    Ys = 3 * Bs * (1 - c12 / c11) := by
  subst eYs eBs
  field_simp
  ring

/-- With each normal strain equal to −p/(3·Bs), the elastic energy per unit volume is p²/(2·Bs). -/
theorem hydrostatic_strain_energy_density (c11 c12 p Bs : ℝ) (hc11 : 0 < c11) (hc12 : 0 < c12) (hp : 0 < p)
    (eBs : Bs = (c11 + 2 * c12) / 3) :
    c11 * (2 * ((-p) / (3 * Bs)) ^ 2 + ((-p) / (3 * Bs)) ^ 2) / 2 + c12 * (((-p) / (3 * Bs)) ^ 2 + 2 * ((-p) / (3 * Bs)) * ((-p) / (3 * Bs))) = p ^ 2 / (2 * Bs) := by
  subst eBs
  field_simp
  ring

/-- The strain energy per site and the work against the pressure add up to a chemical potential shift of p·Om − Om·p²/(2·Bs). -/
theorem surface_chemical_potential_shift_under_pressure (c11 c12 p Om Bs muh : ℝ) (hc11 : 0 < c11) (hc12 : 0 < c12) (hp : 0 < p) (hOm : 0 < Om)
    (eBs : Bs = (c11 + 2 * c12) / 3)
    (emuh : muh = Om * p ^ 2 / (2 * Bs) + p * Om * (1 - p / Bs)) :
    muh = p * Om - Om * p ^ 2 / (2 * Bs) := by
  subst emuh eBs
  field_simp
  ring

/-- In the film with in-plane strain ep and normal strain zf, the elastic energy per unit volume is the biaxial modulus times ep². -/
theorem biaxial_film_strain_energy_density (c11 c12 ep Ys zf : ℝ) (hc11 : 0 < c11) (hc12 : 0 < c12) (hep : 0 < ep)
    (eYs : Ys = c11 + c12 - 2 * c12 ^ 2 / c11) (ezf : zf = (-2) * c12 * ep / c11) :
    c11 * (2 * ep ^ 2 + zf ^ 2) / 2 + c12 * (ep ^ 2 + 2 * ep * zf) = Ys * ep ^ 2 := by
  subst ezf eYs
  field_simp
  ring

end ElasticEnergyAndSurfaceChemicalPotential
